import Mathlib

/-!
# Polarisation quantum defect with the first non-adiabatic correction

In atomic units, an outer electron occupies a non-penetrating hydrogenic state with principal and orbital quantum numbers ns and ls (physically ls ≥ 3). The core has net charge Zs, static dipole polarisability al, and one P level at excitation energy D above its S ground state. The second-order dipole energy shift has denominators D + w, where w is the electron's intermediate-state energy minus its initial energy. Expanding in w and dropping the remainder gives the shift E = −al·m4s/2 + 3·al·m6s/(2D): the adiabatic term plus its first correction. This shift and the hydrogenic formulas for m4s = ⟨r⁻⁴⟩ and m6s = ⟨r⁻⁶⟩ are premises. The linearised quantum defect is −ns³·E/Zs².

Abbreviations are Ls = ls(ls+1), As = (ls−1/2)ls(ls+1/2)(ls+1)(ls+3/2) and Bs = (ls−3/2)(ls−1)(ls+2)(ls+5/2). The adiabatic series-limit defect is d0s = 3·al·Zs²/(4·As), and epss = 35·Zs²/(4·D·Bs) is its fractional reduction by the correction.
-/

open Real

namespace PolarisationQuantumDefectWithTheFirst

/-- For positive D and w, the reciprocal energy denominator 1/(D + w) equals the adiabatic term 1/D, plus the first correction −w/D², plus the remainder w²/(D²(D + w)). -/
theorem energy_denominator_expansion_with_remainder (D w : ℝ) (hD : 0 < D) (hw : 0 < w) :
    1 / (D + w) = 1 / D - w / D ^ 2 + w ^ 2 / (D ^ 2 * (D + w)) := by
  field_simp
  ring

/-- With the given hydrogenic formulas for m4s and m6s, the linearised quantum defect of the shift −al·m4s/2 + 3·al·m6s/(2D) equals d0s·[1 − Ls/(3ns²) − epss·(1 − (6Ls − 5)/(7ns²) + 3Ls(Ls − 2)/(35ns⁴))]. -/
theorem quantum_defect_with_first_nonadiabatic_correction (D al Zs ls ns As d0s Bs epss Ls m4s m6s : ℝ) (hD : 0 < D) (hal : 0 < al) (hZs : 0 < Zs)
    (hls : 0 < ls) (hns : 0 < ns) (hne : 4 * As ≠ 0) (hne1 : 4 * D * Bs ≠ 0)
    (hne2 : 2 * ns ^ 5 * As ≠ 0) (hne3 : 8 * ns ^ 7 * As * Bs ≠ 0)
    (eAs : As = (ls - 1 / 2) * ls * (ls + 1 / 2) * (ls + 1) * (ls + 3 / 2))
    (ed0s : d0s = 3 * al * Zs ^ 2 / (4 * As))
    (eBs : Bs = (ls - 3 / 2) * (ls - 1) * (ls + 2) * (ls + 5 / 2))
    (eepss : epss = 35 * Zs ^ 2 / (4 * D * Bs)) (eLs : Ls = ls * (ls + 1))
    (em4s : m4s = Zs ^ 4 * (3 * ns ^ 2 - Ls) / (2 * ns ^ 5 * As))
    (em6s : m6s = Zs ^ 6 * (35 * ns ^ 4 - 5 * ns ^ 2 * (6 * Ls - 5) + 3 * Ls * (Ls - 2)) / (8 * ns ^ 7 * As * Bs)) :
    (-ns ^ 3) / Zs ^ 2 * ((-al) * m4s / 2 + 3 * al * m6s / (2 * D)) = d0s * (1 - ls * (ls + 1) * (1 / ns ^ 2) / 3 - epss * (1 - (6 * (ls * (ls + 1)) - 5) * (1 / ns ^ 2) / 7 + 3 * (ls * (ls + 1)) * (ls * (ls + 1) - 2) * (1 / ns ^ 2) ^ 2 / 35)) := by
  subst em6s em4s eLs eepss eBs ed0s eAs
  field_simp
  ring

end PolarisationQuantumDefectWithTheFirst
